import Mathlib

/-!
# Schmidt expansion and radial correlation in two-electron ions: algebraic steps

A square-integrable kernel K has Schmidt expansion Σ sₙuₙvₙ*. In seeking its best rank-2 approximation, d1…d4 are the squared coefficients sₙ², and p1…p4 the weights ‖Puₙ‖², with P projecting onto a two-dimensional subspace.

Mehler's kernel, proportional to exp[−((1+z²)(x²+y²)−4zxy)/(2(1−z²))] with parameter z (|z|<1), is applied to the Hermite generating function, proportional to exp(−y²/2+2y·tau−tau²), by integrating over y; x is the remaining coordinate, tau the generating variable.

Two electrons bound to a nucleus of charge Zs (H⁻: Zs = 1) are described, in atomic units, by a symmetrised product of normalised orbitals proportional to exp(−ar) and exp(−br). Jab is the Coulomb repulsion of their densities, and zt = (a+b)/2. With w = ab/zt², the energy minimised over zt is −V²/(4T), where T = (2−w+w⁴)/(1+w³) and V = −2Zs + w(4+w+5w²)/(8(1+w³)). The integrals are taken as given.
-/

open Real

namespace SchmidtExpansionAndRadialCorrelationIn

/-- For four positive squared Schmidt coefficients dₙ and positive weights pₙ, the difference d1 + d2 − Σ dₙpₙ splits into three parts: (d1 − d2)(1 − p1), the sum of (d2 − dₙ)pₙ over n = 3, 4, and d2(2 − Σ pₙ). -/
theorem rank_two_projection_deficit_three_term_split (d1 d2 d3 d4 p1 p2 p3 p4 : ℝ) (hd1 : 0 < d1) (hd2 : 0 < d2) (hd3 : 0 < d3) (hd4 : 0 < d4)
    (hp1 : 0 < p1) (hp2 : 0 < p2) (hp3 : 0 < p3) (hp4 : 0 < p4) :
    d1 + d2 - (d1 * p1 + d2 * p2 + d3 * p3 + d4 * p4) = (d1 - d2) * (1 - p1) + (d2 - d3) * p3 + (d2 - d4) * p4 + d2 * (2 - p1 - p2 - p3 - p4) := by
  ring

/-- For z > 0 and z² ≠ 1, the expression for the exponent left after integrating Mehler's kernel against the Hermite generating function equals −x²/2 + 2x·z·tau − z²·tau². This is the exponent of the generating function at x with tau replaced by z·tau. -/
theorem mehler_exponent_equals_rescaled_generating_exponent (z x tau : ℝ) (hz : 0 < z) (hne : 1 - z ^ 2 ≠ 0) (hne1 : 2 * (1 - z ^ 2) ≠ 0) :
    (1 - z ^ 2) * (tau + z * x / (1 - z ^ 2)) ^ 2 - tau ^ 2 - (1 + z ^ 2) * x ^ 2 / (2 * (1 - z ^ 2)) = (-x ^ 2) / 2 + 2 * x * z * tau - z ^ 2 * tau ^ 2 := by
  field_simp
  ring

/-- For positive orbital exponents a and b, the expression a − a³b/(a+b)³ − a³/(a+b)² for the repulsion of the two densities equals the symmetric form Jab = ab(a² + 3ab + b²)/(a+b)³. -/
theorem coulomb_repulsion_symmetric_form (a b Jab : ℝ) (ha : 0 < a) (hb : 0 < b)
    (eJab : Jab = a * b * (a ^ 2 + 3 * a * b + b ^ 2) / (a + b) ^ 3) :
    a - a ^ 3 * b / (a + b) ^ 3 - a ^ 3 / (a + b) ^ 2 = Jab := by
  subst eJab
  field_simp
  ring

/-- When both orbital exponents equal zt > 0, the symmetric expression for the Coulomb repulsion reduces to 5·zt/8. -/
theorem coulomb_repulsion_at_equal_exponents (zt : ℝ) (hzt : 0 < zt) :
    zt * zt * (zt ^ 2 + 3 * zt * zt + zt ^ 2) / (zt + zt) ^ 3 = 5 * zt / 8 := by
  field_simp
  ring

/-- At w = 1, where the two orbital exponents coincide, the energy expression −V²/(4T) equals −(Zs − 5/16)². -/
theorem scale_optimised_energy_at_equal_exponents (Zs : ℝ) (hZs : 0 < Zs) (hne : 4 * ((2 - 1 + 1 ^ 4) / (1 + 1 ^ 3)) ≠ 0) :
    (-((-2) * Zs + 1 * (4 + 1 + 5 * 1 ^ 2) / (8 * (1 + 1 ^ 3))) ^ 2) / (4 * ((2 - 1 + 1 ^ 4) / (1 + 1 ^ 3))) = -(Zs - 5 / 16) ^ 2 := by
  ring

end SchmidtExpansionAndRadialCorrelationIn
